import Mathlib

/-!
# Minimum of a conical intersection seam with two tuning modes

Two diabatic electronic states, 1 and 2, are coupled linearly by one mode and tuned by two others, with dimensionless coordinates x1, x2 and quanta u1, u2 (energies). At zero coupling coordinate their potentials are M−D and M+D, where M = em+r1·x1+r2·x2+u1·x1²/2+u2·x2²/2 and D = ds+p1·x1+p2·x2. Here em is the mean vertical excitation energy and ds half the difference, state 2 minus state 1; r1, r2 and p1, p2 are the same mean and half-difference of the linear coefficients, with p1, p2 positive. The seam is where D = 0 at zero coupling coordinate. Fs, Gs and Ss are the sums over both tuning modes of p·r/u, p²/u and r²/u. The multiplier ts is (ds−Fs)/Gs, Exs is the lowest energy on the seam, and y1, y2 are the tuning coordinates of that lowest point.
-/

open Real

namespace MinimumOfAConicalIntersectionSeam

/-- The point with tuning coordinates y1, y2 satisfies the seam condition D = 0. -/
theorem seam_minimum_satisfies_seam_condition (u1 u2 p1 p2 r1 r2 ds Fs Gs ts y1 y2 : ℝ) (hu1 : 0 < u1) (hu2 : 0 < u2) (hp1 : 0 < p1)
    (hp2 : 0 < p2) (eFs : Fs = p1 * r1 / u1 + p2 * r2 / u2)
    (eGs : Gs = p1 ^ 2 / u1 + p2 ^ 2 / u2) (ets : ts = (ds - Fs) / Gs)
    (ey1 : y1 = (-(r1 + ts * p1)) / u1) (ey2 : y2 = (-(r2 + ts * p2)) / u2) :
    p1 * y1 + p2 * y2 = -ds := by
  subst ey2 ey1 ets eGs eFs
  field_simp
  ring

/-- At every x1, x2, the mean diabatic potential M plus ts times the half-difference D equals Exs plus the harmonic energies of displacement from y1, y2. -/
theorem tilted_mean_potential_eq_seam_energy_add_squares (u1 u2 p1 p2 r1 r2 x1 x2 ds em Fs Gs Ss Exs ts y1 y2 : ℝ) (hu1 : 0 < u1) (hu2 : 0 < u2)
    (hp1 : 0 < p1) (hp2 : 0 < p2) (eFs : Fs = p1 * r1 / u1 + p2 * r2 / u2)
    (eGs : Gs = p1 ^ 2 / u1 + p2 ^ 2 / u2) (eSs : Ss = r1 ^ 2 / u1 + r2 ^ 2 / u2)
    (eExs : Exs = em + (ds - Fs) ^ 2 / (2 * Gs) - Ss / 2) (ets : ts = (ds - Fs) / Gs)
    (ey1 : y1 = (-(r1 + ts * p1)) / u1) (ey2 : y2 = (-(r2 + ts * p2)) / u2) :
    em + r1 * x1 + r2 * x2 + u1 * x1 ^ 2 / 2 + u2 * x2 ^ 2 / 2 + ts * (ds + p1 * x1 + p2 * x2) = Exs + u1 * (x1 - y1) ^ 2 / 2 + u2 * (x2 - y2) ^ 2 / 2 := by
  subst ey2 ey1 ets eExs eSs eGs eFs
  field_simp
  ring

/-- The derivative of the seam minimum energy with respect to ds, half the difference of the vertical excitation energies, is ts when their mean em and the other parameters are held fixed. -/
theorem deriv_seam_energy_wrt_half_energy_difference (u1 u2 p1 p2 r1 r2 ds em Fs Gs ts : ℝ) (hu1 : 0 < u1) (hu2 : 0 < u2) (hp1 : 0 < p1)
    (hp2 : 0 < p2) (eFs : Fs = p1 * r1 / u1 + p2 * r2 / u2)
    (eGs : Gs = p1 ^ 2 / u1 + p2 ^ 2 / u2) (ets : ts = (ds - Fs) / Gs) :
    deriv (fun ds ↦ em + (ds - (p1 * r1 / u1 + p2 * r2 / u2)) ^ 2 / (2 * (p1 ^ 2 / u1 + p2 ^ 2 / u2)) - (r1 ^ 2 / u1 + r2 ^ 2 / u2) / 2) ds = ts := by
  subst ets eGs eFs
  have hder : HasDerivAt (fun ds ↦ em + (ds - (p1 * r1 / u1 + p2 * r2 / u2)) ^ 2 / (2 * (p1 ^ 2 / u1 + p2 ^ 2 / u2)) - (r1 ^ 2 / u1 + r2 ^ 2 / u2) / 2) _ ds :=
    (((((hasDerivAt_id' _).sub_const (p1 * r1 / u1 + p2 * r2 / u2)).fun_pow 2).div_const (2 * (p1 ^ 2 / u1 + p2 ^ 2 / u2))).const_add em).sub_const ((r1 ^ 2 / u1 + r2 ^ 2 / u2) / 2)
  rw [hder.deriv]
  grind

/-- The seam minimum energy minus the minimum energy of the diabatic potential of state 2 equals (ds − Fs − Gs)²/(2·Gs). -/
theorem seam_energy_above_state_two_minimum (u1 u2 p1 p2 r1 r2 ds em Fs Gs Ss Exs : ℝ) (hu1 : 0 < u1) (hu2 : 0 < u2) (hp1 : 0 < p1)
    (hp2 : 0 < p2) (eFs : Fs = p1 * r1 / u1 + p2 * r2 / u2)
    (eGs : Gs = p1 ^ 2 / u1 + p2 ^ 2 / u2) (eSs : Ss = r1 ^ 2 / u1 + r2 ^ 2 / u2)
    (eExs : Exs = em + (ds - Fs) ^ 2 / (2 * Gs) - Ss / 2) :
    Exs - (em + ds - (r1 + p1) ^ 2 / (2 * u1) - (r2 + p2) ^ 2 / (2 * u2)) = (ds - Fs - Gs) ^ 2 / (2 * Gs) := by
  subst eExs eSs eGs eFs
  field_simp
  ring

/-- The seam minimum energy minus the minimum energy of the diabatic potential of state 1 equals (ds − Fs + Gs)²/(2·Gs). -/
theorem seam_energy_above_state_one_minimum (u1 u2 p1 p2 r1 r2 ds em Fs Gs Ss Exs : ℝ) (hu1 : 0 < u1) (hu2 : 0 < u2) (hp1 : 0 < p1)
    (hp2 : 0 < p2) (eFs : Fs = p1 * r1 / u1 + p2 * r2 / u2)
    (eGs : Gs = p1 ^ 2 / u1 + p2 ^ 2 / u2) (eSs : Ss = r1 ^ 2 / u1 + r2 ^ 2 / u2)
    (eExs : Exs = em + (ds - Fs) ^ 2 / (2 * Gs) - Ss / 2) :
    Exs - (em - ds - (r1 - p1) ^ 2 / (2 * u1) - (r2 - p2) ^ 2 / (2 * u2)) = (ds - Fs + Gs) ^ 2 / (2 * Gs) := by
  subst eExs eSs eGs eFs
  field_simp
  ring

end MinimumOfAConicalIntersectionSeam
